import Mathlib

/-!
# Mixing of a partly deprotected resist polymer with a solvent

A resist polymer starts with ester units alone, some of which are converted to acid units, and is mixed with a solvent. Volumes add, the fragment split off has left the film, and the mixing entropy is that of Flory and Huggins. Cohesive energy densities are squares of solubility parameters, with the geometric mean for unlike species.

y is the volume fraction of acid units within the polymer, and f is the volume fraction of polymer in the mixture. In the first theorem, a and b are the solubility parameters of ester and acid units; in the second, those of polymer and solvent. n is the molar volume of a chain divided by that of the solvent. q is the fraction of the original ester units that have been converted, and r is the molar volume of an acid unit divided by that of an ester unit.
-/

open Real

namespace MixingOfAPartlyDeprotectedResist

/-- The cohesive energy density of the polymer, summed over like and unlike pairs of ester and acid units, is the square of a + y(b − a). -/
theorem polymer_cohesive_energy_density_eq_sq (y a b : ℝ) (hy : 0 < y) (ha : 0 < a) (hb : 0 < b) :
    (1 - y) ^ 2 * a ^ 2 + 2 * y * (1 - y) * a * b + y ^ 2 * b ^ 2 = (a + y * (b - a)) ^ 2 := by
  ring

/-- The cohesive energy density of the separate polymer and solvent minus that of their mixture equals f(1 − f) times the squared difference of their solubility parameters. -/
theorem cohesive_energy_density_difference_on_mixing (f a b : ℝ) (hf : 0 < f) (ha : 0 < a) (hb : 0 < b) :
    f * a ^ 2 + (1 - f) * b ^ 2 - (f * a + (1 - f) * b) ^ 2 = f * (1 - f) * (b - a) ^ 2 := by
  ring

/-- The entropy term in the second derivative of the free energy of mixing with respect to f, per mole of solvent-sized cells and divided by RT, equals (1 + 1/√n)² plus a square divided by f(1 − f). -/
theorem entropic_curvature_eq_const_add_sq_div (f n : ℝ) (hf : 0 < f) (hn : 0 < n) (hne : 1 - f ≠ 0) (hne1 : f * (1 - f) ≠ 0) :
    1 / (1 - f) + 1 / (n * f) = (1 + 1 / √n) ^ 2 + (f - (1 - f) / √n) ^ 2 / (f * (1 - f)) := by
  grind

/-- If the acid volume fraction y is q·r/(1 − q + q·r), then y/(y + r(1 − y)) gives back the deprotected fraction q. -/
theorem deprotected_fraction_from_acid_volume_fraction (q r : ℝ) (hq : 0 < q) (hr : 0 < r)
    (hne : q * r / (1 - q + q * r) + r * (1 - q * r / (1 - q + q * r)) ≠ 0)
    (hne1 : 1 - q + q * r ≠ 0) :
    q * r / (1 - q + q * r) / (q * r / (1 - q + q * r) + r * (1 - q * r / (1 - q + q * r))) = q := by
  field_simp
  ring

end MixingOfAPartlyDeprotectedResist
